import Mathlib

/-!
# Heating of a suspended metal microbridge at constant current

A straight metal bridge of length L hangs between two anchors at ambient temperature. From time t = 0, when the bridge is at ambient, it carries a constant current I. Its temperature rise θ depends on the position x along the bridge, from 0 to L, and on t. The constants are the thermal conductivity times the cross-section, kp; the heat loss to the gas per unit length and kelvin, g; the heat capacity per unit length, c; and the resistance per unit length, r(1 + aθ), where r is its value at ambient.

St is the integral of θ·sin(πx/L) over the bridge at time t. Its growth rate is s = (I²ra − g − π²kp/L²)/c, and w = 2I²rL/(πc). The steady profile has the wavenumber q = √((I²ra − g)/kp), so that I² = (kp·q² + g)/(ra).
-/

open Real

namespace HeatingOfASuspendedMetalMicrobridge

/-- For a positive growth rate s, the sine-weighted temperature rise St = w(exp(st) − 1)/s has the time derivative s·St + w. -/
theorem deriv_sine_weighted_temperature_rise (t s w St : ℝ) (ht : 0 < t) (hs : 0 < s) (hw : 0 < w)
    (eSt : St = w * (exp (s * t) - 1) / s) :
    deriv (fun t ↦ w * (exp (s * t) - 1) / s) t = s * St + w := by
  subst eSt
  have hder : HasDerivAt (fun t ↦ w * (exp (s * t) - 1) / s) _ t :=
    ((((hasDerivAt_id' _).const_mul s).exp.sub_const 1).const_mul w).div_const s
  rw [hder.deriv]
  field_simp
  ring

/-- For the steady cosine temperature profile, the local resistance at the anchor x = L equals its value at ambient temperature. -/
theorem resistance_ratio_at_anchor_eq_one (L kp g r a q : ℝ) (hL : 0 < L) (hkp : 0 < kp) (hg : 0 < g) (hr : 0 < r) (ha : 0 < a)
    (hq : 0 < q) (hne : cos (q * L / 2) ≠ 0) :
    1 + a * ((kp * q ^ 2 + g) / (r * a) * r / (kp * q ^ 2) * (cos (q * (L - L / 2)) / cos (q * L / 2) - 1)) = 1 := by
  field_simp
  ring

end HeatingOfASuspendedMetalMicrobridge
